import Mathlib

/-!
# Adatoms on an island with a step-edge barrier: edge density, residence time and meeting rate

Atoms land uniformly with flux Fs (per area and time) on a circular island of radius Rs and diffuse with coefficient Ds. They escape with a current per edge length equal to Ds/ls times the edge density, which defines the Ehrlich–Schwoebel length ls. Without nucleation, the stationary density at radius r is n(r) = Fs(Rs² + 2·Rs·ls − r²)/(4Ds), and taus is an adatom's mean residence time. Each pair meets at the rate kaps = 2·sg·Ds/(πRs²), where sg is the dimensionless capture number. For a strong barrier (ls ≫ Rs), the number of non-binding adatoms is Poisson distributed with mean N = π·Fs·Rs³·ls/(2Ds), giving N²/2 pairs on average. The mean-field nucleation rate is sg·Ds·n² integrated over the island. These expressions are taken as given; the theorems are algebraic identities for positive Rs, Fs, Ds, ls and sg.
-/

open Real

namespace AdatomsOnAnIslandWithA

/-- The stationary density profile, evaluated at the island edge r = Rs, equals Fs·Rs·ls/(2Ds). -/
theorem density_profile_at_edge (Rs Fs Ds ls : ℝ) (hRs : 0 < Rs) (hFs : 0 < Fs) (hDs : 0 < Ds) (hls : 0 < ls) :
    Fs * (Rs ^ 2 + 2 * Rs * ls - Rs ^ 2) / (4 * Ds) = Fs * Rs * ls / (2 * Ds) := by
  ring

/-- The mean residence time taus = Rs·ls/(2Ds) + Rs²/(8Ds) equals its strong-barrier form Rs·ls/(2Ds) times the factor 1 + Rs/(4ls). -/
theorem residence_time_factored_form (Rs Ds ls taus : ℝ) (hRs : 0 < Rs) (hDs : 0 < Ds) (hls : 0 < ls)
    (etaus : taus = Rs * ls / (2 * Ds) + Rs ^ 2 / (8 * Ds)) :
    taus = Rs * ls / (2 * Ds) * (1 + Rs / (4 * ls)) := by
  subst etaus
  field_simp
  ring

/-- With the strong-barrier mean adatom number N = π·Fs·Rs³·ls/(2Ds), the meeting rate kaps·N²/2 of non-binding adatoms equals π·sg·Fs²·Rs⁴·ls²/(4Ds), the strong-barrier form of the mean-field nucleation rate. -/
theorem pair_meeting_rate_eq_strong_barrier_mean_field_rate (Rs Fs Ds ls sg kaps : ℝ) (hRs : 0 < Rs) (hFs : 0 < Fs) (hDs : 0 < Ds) (hls : 0 < ls)
    (hsg : 0 < sg) (ekaps : kaps = 2 * sg * Ds / (π * Rs ^ 2)) :
    kaps * (π * Fs * Rs ^ 3 * ls / (2 * Ds)) ^ 2 / 2 = π * sg * Fs ^ 2 * Rs ^ 4 * ls ^ 2 / (4 * Ds) := by
  subst ekaps
  field_simp
  ring

end AdatomsOnAnIslandWithA
